import Mathlib

/-!
# Transition-path probability and mean transition-path time for diffusion over a barrier

A coordinate x undergoes overdamped diffusion at equilibrium in a potential U(x) at temperature T, with constant diffusion coefficient Ds. States A and B are separated by a barrier region of full length Ls. A transition path crosses this region from one state to the other without returning. The committor qq is the probability of reaching B before A from a given position. By time reversal and the Markov property, that position lies on a transition path of either direction with probability 2·qq·(1 − qq).

For the parabolic barrier U = −Kx²/2 between −Ls/2 and Ls/2, bk is K/(kT), with k Boltzmann's constant. The barrier height in units of kT is σ² = bk·Ls²/8. The mean transition-path time is Φ(σ)/(Ds·bk), where Φ = 4σ²/3 to leading order for low barriers. For a flat barrier it is Ls²/(6·Ds). These expressions are premises; the theorems prove algebraic steps with them.
-/

open Real

namespace TransitionPathProbabilityAndMeanTransition

/-- For a positive committor qq, the transition-path probability 2·qq·(1 − qq) equals 1/2 − 2·(qq − 1/2)². -/
theorem transition_path_probability_completed_square (qq : ℝ) (hqq : 0 < qq) :
    2 * qq * (1 - qq) = 1 / 2 - 2 * (qq - 1 / 2) ^ 2 := by
  ring

/-- The leading-order expression for the mean transition-path time over a low parabolic barrier, 1/(Ds·bk) times 4σ²/3 with σ² = bk·Ls²/8, equals the flat-barrier value Ls²/(6·Ds). -/
theorem leading_order_parabolic_time_eq_flat_barrier_time (Ls Ds bk : ℝ) (hLs : 0 < Ls) (hDs : 0 < Ds) (hbk : 0 < bk) :
    1 / (Ds * bk) * 4 / 3 * bk * Ls ^ 2 / 8 = Ls ^ 2 / (6 * Ds) := by
  field_simp
  ring

end TransitionPathProbabilityAndMeanTransition
